import Mathlib

/-!
# Aspect ratio of a resist line during plasma trimming

A plasma trims a long resist line with initial height H and initial width W. The cross-section stays rectangular, and the layer under the line does not recede. The top recedes at the vertical rate a and each of the two sidewalls at the lateral rate b. Both rates are uniform over their faces and constant within a process step. After time t in a single step, the height is H − a·t and the width is W − 2·b·t. The aspect ratio is height divided by width.

The symbol w is the width remaining after a single-step trim, and r = a/(2·b) is the height lost per width lost. For a trim of one or more steps, p is the total height removed and q the total width removed.
-/

open Real

namespace AspectRatioOfAResistLine

/-- The derivative of the aspect ratio with respect to the trim time is (2·b·H − a·W) divided by the square of the current width. -/
theorem deriv_aspect_ratio (H W a b t : ℝ) (hH : 0 < H) (hW : 0 < W) (ha : 0 < a) (hb : 0 < b) (ht : 0 < t)
    (hne : W - 2 * b * t ≠ 0) (hne1 : (W - 2 * b * t) ^ 2 ≠ 0) :
    deriv (fun t ↦ (H - a * t) / (W - 2 * b * t)) t = (2 * b * H - a * W) / (W - 2 * b * t) ^ 2 := by
  have hder : HasDerivAt (fun t ↦ (H - a * t) / (W - 2 * b * t)) _ t :=
    (((hasDerivAt_id' _).const_mul a).const_sub H).fun_div (((hasDerivAt_id' _).const_mul (2 * b)).const_sub W) hne
  rw [hder.deriv]
  ring

/-- If the top recedes at the vertical rate 2·b·H/W, the aspect ratio at time t equals the initial aspect ratio. -/
theorem aspect_ratio_eq_initial_of_critical_vertical_rate (H W b t : ℝ) (hH : 0 < H) (hW : 0 < W) (hb : 0 < b) (ht : 0 < t)
    (hne : W - 2 * b * t ≠ 0) :
    (H - 2 * b * H / W * t) / (W - 2 * b * t) = H / W := by
  field_simp

/-- When the line has been trimmed to the width w, the difference between its aspect ratio and r is the initial difference multiplied by W/w. -/
theorem aspect_ratio_sub_loss_ratio_eq (H W w r : ℝ) (hH : 0 < H) (hW : 0 < W) (hw : 0 < w) (hr : 0 < r) :
    (H - r * (W - w)) / w - r = (H / W - r) * W / w := by
  field_simp
  ring

/-- The change in aspect ratio after removing the height p and the width q equals the initial aspect ratio minus p/q, multiplied by the ratio of the removed width to the remaining width. -/
theorem aspect_ratio_change_eq_of_total_removal (H W p q : ℝ) (hH : 0 < H) (hW : 0 < W) (hp : 0 < p) (hq : 0 < q) (hne : W - q ≠ 0) :
    (H - p) / (W - q) - H / W = q / (W - q) * (H / W - p / q) := by
  field_simp
  ring

end AspectRatioOfAResistLine
